import Mathlib

/-!
# Twisted displaced vortex in a magnetic disc: change of azimuth and exchange factor

A disc of radius R, volume V, saturation magnetisation Ms and exchange stiffness A holds a magnetic vortex whose core keeps its profile. In units of R, x and y are in-plane coordinates from the centre, rr = √(x² + y²) is the radial distance, and X is the core's displacement along x. With ζ = x + iy, a trial pattern has magnetisation azimuth

Φ = π/2 + arg(ζ − X) + lam·arg(1 − Xζ),

where lam is the twist strength (zero for rigid translation). For x > 0 and small X, both arguments are written as arctangents.

To second order, displacement changes the exchange energy by εE₀X²(lam² + 2·lam − 1), where E₀ = ½μ₀Ms²V and ε = A/(½μ₀Ms²R²). The three terms come from the twist, the cross term and the rigid translation. This expression is taken as given.
-/

open Real

namespace TwistedDisplacedVortexInAMagnetic

/-- For positive x, y and lam, the derivative of the azimuth Φ with respect to the core displacement X, at X = 0, is (1/rr − lam·rr)·y/rr. Here y/rr is the sine of the point's polar angle. -/
theorem azimuth_derivative_wrt_core_displacement (x y lam rr : ℝ) (hx : 0 < x) (hy : 0 < y) (hlam : 0 < lam) (hne : x - 0 ≠ 0)
    (hne1 : 1 - 0 * x - 0 * y ≠ 0) (err : rr = √(x ^ 2 + y ^ 2)) :
    deriv (fun X ↦ π / 2 + arctan ((y - 0) / (x - X)) + lam * arctan ((0 * x - X * y) / (1 - X * x - 0 * y))) 0 = (1 / rr - lam * rr) * y / rr := by
  subst err
  have hder : HasDerivAt (fun X ↦ π / 2 + arctan ((y - 0) / (x - X)) + lam * arctan ((0 * x - X * y) / (1 - X * x - 0 * y))) _ 0 :=
    (((hasDerivAt_const _ (y - 0)).fun_div ((hasDerivAt_id' _).const_sub x) (by positivity)).arctan.const_add (π / 2)).fun_add (((((hasDerivAt_id' _).mul_const y).const_sub (0 * x)).fun_div ((((hasDerivAt_id' _).mul_const x).const_sub 1).sub_const (0 * y)) (by positivity)).arctan.const_mul lam)
  rw [hder.deriv]
  field_simp
  rw [Real.sq_sqrt (by positivity)]
  ring

/-- For positive twist strength lam, the factor lam² + 2·lam − 1 in the exchange energy of the displaced vortex equals 2·lam² − (1 − lam)². -/
theorem exchange_factor_as_difference_of_squares (lam : ℝ) (hlam : 0 < lam) :
    lam ^ 2 + 2 * lam - 1 = 2 * lam ^ 2 - (1 - lam) ^ 2 := by
  ring

end TwistedDisplacedVortexInAMagnetic
